import Mathlib

/-!
# Error propagation and tuning ratio of a MOS varactor

A MOS varactor has a gate whose channel is contacted on both sides. Channel sheet resistance and area capacitance are uniform along the channel, and the edge capacitance is lossless and independent of bias and gate length.

A and B are the largest capacitances per width at gate lengths La and Lb, with independent standard errors va and vb. They give the largest area capacitance (B − A)/(Lb − La) and the edge capacitance per width on each side, (Lb·A − La·B)/(2(Lb − La)). Rsym is the sheet resistance at the bias of largest capacitance, inferred to first order in channel loss from A, B and the device quality factor q of gate Lb at angular frequency w.

For a gate of length L, ca and cb are the largest and smallest area capacitances, and ed is the edge capacitance per width on each side.
-/

open Real

namespace ErrorPropagationAndTuningRatioOf

/-- To first order in the independent errors of A and B, the covariance of the inferred largest area capacitance and edge capacitance is −(Lb·va² + La·vb²)/(2(Lb − La)²). -/
theorem covariance_of_area_and_edge_capacitance (A B La Lb va vb : ℝ) (hA : 0 < A) (hB : 0 < B) (hLa : 0 < La) (hLb : 0 < Lb)
    (hva : 0 < va) (hvb : 0 < vb) (hne : Lb - La ≠ 0) (hne1 : 2 * (Lb - La) ≠ 0)
    (hne2 : 2 * (Lb - La) ^ 2 ≠ 0) :
    deriv (fun A ↦ (B - A) / (Lb - La)) A * deriv (fun A ↦ (Lb * A - La * B) / (2 * (Lb - La))) A * va ^ 2 + deriv (fun B ↦ (B - A) / (Lb - La)) B * deriv (fun B ↦ (Lb * A - La * B) / (2 * (Lb - La))) B * vb ^ 2 = (-(Lb * va ^ 2 + La * vb ^ 2)) / (2 * (Lb - La) ^ 2) := by
  have hder1 : HasDerivAt (fun A ↦ (B - A) / (Lb - La)) _ A :=
    ((hasDerivAt_id' _).const_sub B).div_const (Lb - La)
  have hder2 : HasDerivAt (fun A ↦ (Lb * A - La * B) / (2 * (Lb - La))) _ A :=
    (((hasDerivAt_id' _).const_mul Lb).sub_const (La * B)).div_const (2 * (Lb - La))
  have hder3 : HasDerivAt (fun B ↦ (B - A) / (Lb - La)) _ B :=
    ((hasDerivAt_id' _).sub_const A).div_const (Lb - La)
  have hder4 : HasDerivAt (fun B ↦ (Lb * A - La * B) / (2 * (Lb - La))) _ B :=
    (((hasDerivAt_id' _).const_mul La).const_sub (Lb * A)).div_const (2 * (Lb - La))
  rw [hder1.deriv, hder2.deriv, hder3.deriv, hder4.deriv]
  field_simp
  ring

/-- The derivative of the inferred sheet resistance with respect to the capacitance B, divided by the sheet resistance, is 1/B − 2/(B − A). -/
theorem relative_sensitivity_of_sheet_resistance_to_long_gate_capacitance (w q A B La Lb Rsym : ℝ) (hw : 0 < w) (hq : 0 < q) (hA : 0 < A) (hB : 0 < B)
    (hLa : 0 < La) (hLb : 0 < Lb) (hne : w * q * (B - A) ^ 2 * Lb ^ 3 ≠ 0) (hne1 : Rsym ≠ 0)
    (hne2 : B - A ≠ 0)
    (eRsym : Rsym = 12 * B * (Lb - La) ^ 2 / (w * q * (B - A) ^ 2 * Lb ^ 3)) :
    deriv (fun B ↦ 12 * B * (Lb - La) ^ 2 / (w * q * (B - A) ^ 2 * Lb ^ 3)) B / Rsym = 1 / B - 2 / (B - A) := by
  subst eRsym
  have hder : HasDerivAt (fun B ↦ 12 * B * (Lb - La) ^ 2 / (w * q * (B - A) ^ 2 * Lb ^ 3)) _ B :=
    (((hasDerivAt_id' _).const_mul 12).mul_const ((Lb - La) ^ 2)).fun_div (((((hasDerivAt_id' _).sub_const A).fun_pow 2).const_mul (w * q)).mul_const (Lb ^ 3)) hne
  rw [hder.deriv]
  grind

/-- The derivative of the inferred sheet resistance with respect to the capacitance A, divided by the sheet resistance, is 2/(B − A). -/
theorem relative_sensitivity_of_sheet_resistance_to_short_gate_capacitance (w q A B La Lb Rsym : ℝ) (hw : 0 < w) (hq : 0 < q) (hA : 0 < A) (hB : 0 < B)
    (hLa : 0 < La) (hLb : 0 < Lb) (hne : w * q * (B - A) ^ 2 * Lb ^ 3 ≠ 0) (hne1 : Rsym ≠ 0)
    (hne2 : B - A ≠ 0)
    (eRsym : Rsym = 12 * B * (Lb - La) ^ 2 / (w * q * (B - A) ^ 2 * Lb ^ 3)) :
    deriv (fun A ↦ 12 * B * (Lb - La) ^ 2 / (w * q * (B - A) ^ 2 * Lb ^ 3)) A / Rsym = 2 / (B - A) := by
  subst eRsym
  have hder : HasDerivAt (fun A ↦ 12 * B * (Lb - La) ^ 2 / (w * q * (B - A) ^ 2 * Lb ^ 3)) _ A :=
    (hasDerivAt_const _ (12 * B * (Lb - La) ^ 2)).fun_div (((((hasDerivAt_id' _).const_sub B).fun_pow 2).const_mul (w * q)).mul_const (Lb ^ 3)) hne
  rw [hder.deriv]
  grind

/-- The derivative of the inferred sheet resistance with respect to the device quality factor q, divided by the sheet resistance, is −1/q. -/
theorem relative_sensitivity_of_sheet_resistance_to_quality_factor (w q A B La Lb Rsym : ℝ) (hw : 0 < w) (hq : 0 < q) (hA : 0 < A) (hB : 0 < B)
    (hLa : 0 < La) (hLb : 0 < Lb) (hne : w * q * (B - A) ^ 2 * Lb ^ 3 ≠ 0) (hne1 : Rsym ≠ 0)
    (eRsym : Rsym = 12 * B * (Lb - La) ^ 2 / (w * q * (B - A) ^ 2 * Lb ^ 3)) :
    deriv (fun q ↦ 12 * B * (Lb - La) ^ 2 / (w * q * (B - A) ^ 2 * Lb ^ 3)) q / Rsym = (-1) / q := by
  subst eRsym
  have hder : HasDerivAt (fun q ↦ 12 * B * (Lb - La) ^ 2 / (w * q * (B - A) ^ 2 * Lb ^ 3)) _ q :=
    (hasDerivAt_const _ (12 * B * (Lb - La) ^ 2)).fun_div ((((hasDerivAt_id' _).const_mul w).mul_const ((B - A) ^ 2)).mul_const (Lb ^ 3)) hne
  rw [hder.deriv]
  grind

/-- The ratio of largest to smallest capacitance, (ca·L + 2ed)/(cb·L + 2ed), has the derivative 2ed(ca − cb)/(cb·L + 2ed)² with respect to the gate length L. -/
theorem deriv_tuning_ratio_wrt_gate_length (L ca cb ed : ℝ) (hL : 0 < L) (hca : 0 < ca) (hcb : 0 < cb) (hed : 0 < ed) :
    deriv (fun L ↦ (ca * L + 2 * ed) / (cb * L + 2 * ed)) L = 2 * ed * (ca - cb) / (cb * L + 2 * ed) ^ 2 := by
  have hder : HasDerivAt (fun L ↦ (ca * L + 2 * ed) / (cb * L + 2 * ed)) _ L :=
    (((hasDerivAt_id' _).const_mul ca).add_const (2 * ed)).fun_div (((hasDerivAt_id' _).const_mul cb).add_const (2 * ed)) (by positivity)
  rw [hder.deriv]
  ring

end ErrorPropagationAndTuningRatioOf
